import Mathlib

/-!
# Energy of an electron injected into an oxide with linear energy loss

An electron tunnels elastically from a cathode into an oxide layer with a uniform field that pushes it towards the anode. It leaves the barrier with zero energy above the local conduction band edge. From there it gains energy from the field and loses energy at the rate E/ell per unit length, where E is its energy above the local band edge and ell is the energy-loss length.

Both g and k denote the elementary charge times the field magnitude, which is the energy gained per unit length. The distance covered since the exit from the barrier is z. The barrier p is the energy of the band edge at the cathode above the electron's starting level, and D is the oxide thickness. The exit lies at the distance p/k from the cathode, which leaves the path D − p/k to the anode.
-/

open Real

namespace EnergyOfAnElectronInjectedInto

/-- The energy g·ell·(1 − exp(−z/ell)) has a derivative with respect to the distance z equal to the gain g minus the loss rate, which is this energy divided by ell. -/
theorem electron_energy_satisfies_local_balance (g ell z : ℝ) (hg : 0 < g) (hell : 0 < ell) (hz : 0 < z) :
    deriv (fun z ↦ g * ell * (1 - exp ((-z) / ell))) z = g - g * ell * (1 - exp ((-z) / ell)) / ell := by
  have hder : HasDerivAt (fun z ↦ g * ell * (1 - exp ((-z) / ell))) _ z :=
    (((hasDerivAt_id' _).fun_neg.div_const ell).exp.const_sub 1).const_mul (g * ell)
  rw [hder.deriv]
  field_simp
  ring

/-- For the arrival energy k·ell·(1 − exp(−(D − p/k)/ell)), k times the derivative with respect to k, at fixed ell, p and D, equals the arrival energy plus p·exp(−(D − p/k)/ell). -/
theorem arrival_energy_response_to_field (ell k p D : ℝ) (hell : 0 < ell) (hk : 0 < k) (hp : 0 < p) (hD : 0 < D) :
    k * deriv (fun k ↦ k * ell * (1 - exp ((-(D - p / k)) / ell))) k = k * ell * (1 - exp ((-(D - p / k)) / ell)) + p * exp ((-(D - p / k)) / ell) := by
  have hder : HasDerivAt (fun k ↦ k * ell * (1 - exp ((-(D - p / k)) / ell))) _ k :=
    ((hasDerivAt_id' _).mul_const ell).fun_mul (((((hasDerivAt_const _ p).fun_div (hasDerivAt_id' _) (by positivity)).const_sub D).fun_neg.div_const ell).exp.const_sub 1)
  rw [hder.deriv]
  field_simp
  ring

end EnergyOfAnElectronInjectedInto
